import Mathlib

/-!
# The 1/q² head of the exchange-correlation kernel in an insulator

A periodic insulator's density response is reproduced by a gapped Kohn-Sham system. Local fields are neglected and units are atomic. To leading order in the wavenumber q, the Kohn-Sham response is χ⁰ = −q²s/(4π), and the interacting response to the total macroscopic potential is χ̄ = −q²m/(4π). Here s = ε_s−1 and m = ε_M−1, where ε_s and ε_M are the Kohn-Sham and interacting macroscopic dielectric functions, assumed finite as q→0. The Dyson equation gives the head (G=G′=0 element) of the exchange-correlation kernel as 1/χ⁰ − 1/χ̄. Dl is a valence-to-conduction transition energy, fk the magnitude of its momentum matrix element along the wavevector, and z the frequency. In a model with one transition energy Es and strength Om², s = Om²/(Es²−z²) and the head is −Ak/q², with Ak frequency-independent. All variables in the theorems are real and positive.
-/

open Real

namespace TheQHeadOfTheExchange

/-- Away from resonance, the resonant and antiresonant terms of a transition of energy Dl combine as 1/(z − Dl) − 1/(z + Dl) = −2·Dl/(Dl² − z²). -/
theorem resonant_and_antiresonant_terms_combine (z Dl : ℝ) (hz : 0 < z) (hDl : 0 < Dl) (hne : z - Dl ≠ 0) (hne1 : Dl ^ 2 - z ^ 2 ≠ 0) :
    1 / (z - Dl) - 1 / (z + Dl) = (-2) * Dl / (Dl ^ 2 - z ^ 2) := by
  field_simp
  ring

/-- Away from resonance, multiplying a transition's term in the Kohn-Sham response, with density matrix element q·fk/Dl, by −4π/q² gives 16π·fk²/(Dl·(Dl² − z²)). This is its contribution to ε_s − 1 apart from the factor 1/volume, and it is independent of q. -/
theorem transition_contribution_to_dielectric_function (z Dl q fk : ℝ) (hz : 0 < z) (hDl : 0 < Dl) (hq : 0 < q) (hfk : 0 < fk)
    (hne : Dl ^ 2 - z ^ 2 ≠ 0) (hne1 : Dl * (Dl ^ 2 - z ^ 2) ≠ 0) :
    (-(4 * π / q ^ 2)) * ((-4) * (q * fk / Dl) ^ 2 * Dl / (Dl ^ 2 - z ^ 2)) = 16 * π * fk ^ 2 / (Dl * (Dl ^ 2 - z ^ 2)) := by
  field_simp
  ring

/-- For χ⁰ = −q²s/(4π) and χ̄ = −q²m/(4π), the kernel head 1/χ⁰ − 1/χ̄ equals −α/q² with α = 4π(1/s − 1/m). -/
theorem kernel_head_eq_neg_coefficient_div_q_sq (q s m : ℝ) (hq : 0 < q) (hs : 0 < s) (hm : 0 < m) (hne : (-q ^ 2) * s / (4 * π) ≠ 0)
    (hne1 : (-q ^ 2) * m / (4 * π) ≠ 0) :
    1 / ((-q ^ 2) * s / (4 * π)) - 1 / ((-q ^ 2) * m / (4 * π)) = (-4) * π * (1 / s - 1 / m) / q ^ 2 := by
  field_simp
  ring

/-- With the response to the external potential χ = χ̄/(1 + m), the expression 1/χ⁰ − 1/χ − 4π/q², in which the Hartree term is subtracted explicitly, gives the same head −4π(1/s − 1/m)/q². -/
theorem same_kernel_head_from_external_response (q s m : ℝ) (hq : 0 < q) (hs : 0 < s) (hm : 0 < m) (hne : (-q ^ 2) * s / (4 * π) ≠ 0)
    (hne1 : (-q ^ 2) * m / (4 * π) ≠ 0) :
    1 / ((-q ^ 2) * s / (4 * π)) - (1 + m) / ((-q ^ 2) * m / (4 * π)) - 4 * π / q ^ 2 = (-4) * π * (1 / s - 1 / m) / q ^ 2 := by
  field_simp
  ring

/-- For s = Om²/(Es² − z²) and an attractive head (Ak > 0), the expression s/(1 − Ak·s/(4π)) for ε_M − 1 equals Om²/(Es² − Ak·Om²/(4π) − z²) wherever the denominators are nonzero. It keeps the single-pole form, with Es² lowered by Ak·Om²/(4π). -/
theorem attractive_head_shifts_single_transition_pole (z Ak Om Es : ℝ) (hz : 0 < z) (hAk : 0 < Ak) (hOm : 0 < Om) (hEs : 0 < Es)
    (hne : 1 - Ak * (Om ^ 2 / (Es ^ 2 - z ^ 2)) / (4 * π) ≠ 0) (hne1 : Es ^ 2 - z ^ 2 ≠ 0)
    (hne2 : Es ^ 2 - Ak * Om ^ 2 / (4 * π) - z ^ 2 ≠ 0) :
    Om ^ 2 / (Es ^ 2 - z ^ 2) / (1 - Ak * (Om ^ 2 / (Es ^ 2 - z ^ 2)) / (4 * π)) = Om ^ 2 / (Es ^ 2 - Ak * Om ^ 2 / (4 * π) - z ^ 2) := by
  field_simp
  ring

/-- The head coefficient α = 4π(1/s − 1/m) equals 4π(m − s)/(s·m), that is, 4π(ε_M − ε_s)/((ε_s − 1)(ε_M − 1)), when both dielectric functions exceed 1. -/
theorem head_coefficient_over_common_denominator (s m : ℝ) (hs : 0 < s) (hm : 0 < m) :
    4 * π * (1 / s - 1 / m) = 4 * π * (m - s) / (s * m) := by
  field_simp

end TheQHeadOfTheExchange
